import Mathlib

/-!
# Electron transmission at an abrupt metal–semiconductor interface

An electron wave in a metal meets an abrupt interface with a semiconductor whose band is flat. It is partly reflected back into the metal and partly transmitted into the semiconductor. The normal velocity is v > 0 in the metal and u > 0 in the semiconductor. The incident wave has amplitude 1, the transmitted wave has amplitude 2v/(v + u), and the reflected wave has amplitude 2v/(v + u) − 1, so that the wave function ψ is continuous at the interface. The second matching condition is continuity of (1/m) dψ/dz, where m is the mass in the respective material and z the coordinate normal to the interface. The transmission probability is the ratio of transmitted to incident flux, 4uv/(v + u)².
-/

open Real

namespace ElectronTransmissionAtAnAbruptMetal

/-- The metal velocity times one minus the reflected amplitude equals the semiconductor velocity times the transmitted amplitude. The given amplitudes thus satisfy the matching condition for (1/m) dψ/dz. -/
theorem amplitudes_satisfy_derivative_matching (u v : ℝ) (hu : 0 < u) (hv : 0 < v) :
    v * (1 - (2 * v / (v + u) - 1)) = u * 2 * v / (v + u) := by
  field_simp
  ring

/-- One minus the square of the reflected amplitude equals the transmission probability 4uv/(v + u)². -/
theorem one_sub_reflection_eq_transmission (u v : ℝ) (hu : 0 < u) (hv : 0 < v) :
    1 - (2 * v / (v + u) - 1) ^ 2 = 4 * u * v / (v + u) ^ 2 := by
  field_simp
  ring

end ElectronTransmissionAtAnAbruptMetal
